import Mathlib

/-!
# Potential and field of the electron column in a space-charge-limited Penning cell

A Penning cell has a cylindrical anode of radius ra at potential Vs > 0, cathodes at potential zero facing its open ends, and an axial magnetic field. Cold electrons of charge −es (es is the elementary charge) fill the anode with uniform number density ns. The column is treated as infinitely long, and ion charge is neglected. In SI units, with vacuum permittivity ep and distance r from the axis, Gauss's law gives the radial field −es·ns·r/(2·ep) inside the column (r ≤ ra). The corresponding potential, equal to Vs at the wall, is φ(r) = Vs − es·ns·(ra² − r²)/(4·ep). At the space-charge limit the column holds as many electrons as its ends can confine: the potential on the axis falls to cathode potential, which fixes ns = 4·ep·Vs/(es·ra²). All symbols are taken positive in the theorems.
-/

open Real

namespace PotentialAndFieldOfTheElectron

/-- For the potential φ(r) = Vs − es·ns·(ra² − r²)/(4·ep) of the uniform electron column, the radial electric field −dφ/dr equals −es·ns·r/(2·ep). -/
theorem radial_field_from_column_potential (r ra ns es ep Vs : ℝ) (hr : 0 < r) (hra : 0 < ra) (hns : 0 < ns) (hes : 0 < es)
    (hep : 0 < ep) (hVs : 0 < Vs) :
    -deriv (fun r ↦ Vs - es * ns * (ra ^ 2 - r ^ 2) / (4 * ep)) r = (-es) * ns * r / (2 * ep) := by
  have hder : HasDerivAt (fun r ↦ Vs - es * ns * (ra ^ 2 - r ^ 2) / (4 * ep)) _ r :=
    (((((hasDerivAt_id' _).fun_pow 2).const_sub (ra ^ 2)).const_mul (es * ns)).div_const (4 * ep)).const_sub Vs
  rw [hder.deriv]
  ring

/-- With the electron density set to its space-charge-limited value 4·ep·Vs/(es·ra²), the potential of the column equals Vs·r²/ra². -/
theorem column_potential_at_space_charge_limit (r ra es ep Vs : ℝ) (hr : 0 < r) (hra : 0 < ra) (hes : 0 < es) (hep : 0 < ep)
    (hVs : 0 < Vs) :
    Vs - es * (4 * ep * Vs / (es * ra ^ 2)) * (ra ^ 2 - r ^ 2) / (4 * ep) = Vs * r ^ 2 / ra ^ 2 := by
  field_simp
  ring

end PotentialAndFieldOfTheElectron
